import Mathlib

/-!
# Leading anharmonic shift of oscillator levels from cubic and quartic terms

A particle of mass ms moves in the potential ½·ms·ws²·x² + aa·x³ + bb·x⁴; ws is the harmonic angular frequency and hb is ħ. The theorems take these five quantities positive. Perturbation theory, first order in the quartic and second order in the cubic term, gives the order-ħ² correction, called shifts, to the harmonic level hb·ws·(n + ½). The quantum number n is treated as real. With X = x/ℓ and ℓ = √(hb/(2·ms·ws)), harmonic states obey X|n⟩ = √n|n−1⟩ + √(n+1)|n+1⟩; this rule and the perturbation formulas are premises. Estars is the level-independent offset and chis the anharmonicity constant, both energies, in shifts = Estars − chis·(n + ½)². The Morse potential Ds·(1 − exp(−bs·x))² has depth Ds and inverse range bs; its Taylor coefficients of x², x³, x⁴ are Ds·bs², −Ds·bs³, 7·Ds·bs⁴/12.
-/

open Real

namespace LeadingAnharmonicShiftOfOscillatorLevels

/-- The two contributions to the coefficient of |n−1⟩ in X³|n⟩, from |n−2⟩ and from |n⟩, add up to 3(√n)³. -/
theorem x_cubed_coefficient_one_level_down (n : ℝ) :
    (n - 1) * √n + (2 * n + 1) * √n = 3 * (√n) ^ 3 := by
  grind

/-- The two contributions to the coefficient of |n+1⟩ in X³|n⟩, from |n⟩ and from |n+2⟩, add up to 3(√(n+1))³. -/
theorem x_cubed_coefficient_one_level_up (n : ℝ) :
    (2 * n + 1) * √(n + 1) + (n + 2) * √(n + 1) = 3 * (√(n + 1)) ^ 3 := by
  grind

/-- The squares of the three coefficients of X²|n⟩, whose sum is ⟨n|X⁴|n⟩, add up to 6n² + 6n + 3. -/
theorem x_fourth_expectation_sum_of_squares (n : ℝ) :
    n * (n - 1) + (2 * n + 1) ^ 2 + (n + 1) * (n + 2) = 6 * n ^ 2 + 6 * n + 3 := by
  ring

/-- In the second-order sum of |⟨k|X³|n⟩|²/(n − k), the terms with k = n − 3 and k = n + 3 add up to −(3n² + 3n + 2). -/
theorem cubic_sum_terms_three_levels_away (n : ℝ) :
    (n * (n - 1) * (n - 2) - (n + 1) * (n + 2) * (n + 3)) / 3 = -(3 * n ^ 2 + 3 * n + 2) := by
  ring

/-- The four terms |⟨k|X³|n⟩|²/(n − k) with k = n ± 3 and k = n ± 1 add up to −(30n² + 30n + 11). -/
theorem cubic_second_order_sum (n : ℝ) :
    (n * (n - 1) * (n - 2) - (n + 1) * (n + 2) * (n + 3)) / 3 + 9 * (n ^ 3 - (n + 1) ^ 3) = -(30 * n ^ 2 + 30 * n + 11) := by
  ring

/-- The quartic contribution bb·ℓ⁴·(6n² + 6n + 3) and the cubic contribution −aa²·ℓ⁶·(30n² + 30n + 11)/(hb·ws) add up to the level shift (3·bb/2)·(hb/(ms·ws))²·(n² + n + ½) − (15/4)·(aa²/(hb·ws))·(hb/(ms·ws))³·(n² + n + 11/30). -/
theorem anharmonic_shift_in_physical_units (n hb ms ws aa bb shifts : ℝ) (hhb : 0 < hb) (hms : 0 < ms) (hws : 0 < ws) (haa : 0 < aa)
    (hbb : 0 < bb)
    (eshifts : shifts = 3 * bb / 2 * (hb / (ms * ws)) ^ 2 * (n ^ 2 + n + 1 / 2) - 15 / 4 * (aa ^ 2 / (hb * ws)) * (hb / (ms * ws)) ^ 3 * (n ^ 2 + n + 11 / 30)) :
    bb * (hb / (2 * ms * ws)) ^ 2 * (6 * n ^ 2 + 6 * n + 3) - aa ^ 2 * (hb / (2 * ms * ws)) ^ 3 / (hb * ws) * (30 * n ^ 2 + 30 * n + 11) = shifts := by
  subst eshifts
  ring

/-- The order-ħ² level shift equals Estars − chis·(n + ½)², where Estars = (hb/(ms·ws))²·(3·bb/8 − 7·aa²/(16·ms·ws²)) and chis = (hb/(ms·ws))²·(15·aa²/(4·ms·ws²) − 3·bb/2). -/
theorem shift_as_offset_and_quadratic_term (n hb ms ws aa bb Estars chis shifts : ℝ) (hhb : 0 < hb) (hms : 0 < ms) (hws : 0 < ws)
    (haa : 0 < aa) (hbb : 0 < bb)
    (eEstars : Estars = (hb / (ms * ws)) ^ 2 * (3 * bb / 8 - 7 * aa ^ 2 / (16 * ms * ws ^ 2)))
    (echis : chis = (hb / (ms * ws)) ^ 2 * (15 * aa ^ 2 / (4 * ms * ws ^ 2) - 3 * bb / 2))
    (eshifts : shifts = 3 * bb / 2 * (hb / (ms * ws)) ^ 2 * (n ^ 2 + n + 1 / 2) - 15 / 4 * (aa ^ 2 / (hb * ws)) * (hb / (ms * ws)) ^ 3 * (n ^ 2 + n + 11 / 30)) :
    shifts = Estars - chis * (n + 1 / 2) ^ 2 := by
  subst eshifts echis eEstars
  field_simp
  ring

/-- The order-ħ² shift of level n + 1 minus that of level n equals −2·chis·(n + 1). -/
theorem shift_difference_of_neighbouring_levels (n hb ms ws aa bb chis shifts : ℝ) (hhb : 0 < hb) (hms : 0 < ms) (hws : 0 < ws)
    (haa : 0 < aa) (hbb : 0 < bb)
    (echis : chis = (hb / (ms * ws)) ^ 2 * (15 * aa ^ 2 / (4 * ms * ws ^ 2) - 3 * bb / 2))
    (eshifts : shifts = 3 * bb / 2 * (hb / (ms * ws)) ^ 2 * (n ^ 2 + n + 1 / 2) - 15 / 4 * (aa ^ 2 / (hb * ws)) * (hb / (ms * ws)) ^ 3 * (n ^ 2 + n + 11 / 30)) :
    3 * bb / 2 * (hb / (ms * ws)) ^ 2 * ((n + 1) ^ 2 + (n + 1) + 1 / 2) - 15 / 4 * (aa ^ 2 / (hb * ws)) * (hb / (ms * ws)) ^ 3 * ((n + 1) ^ 2 + (n + 1) + 11 / 30) - shifts = (-2) * chis * (n + 1) := by
  subst eshifts echis
  field_simp
  ring

/-- The expression for the anharmonicity constant is zero when the quartic coefficient equals 5·aa²/(2·ms·ws²). -/
theorem anharmonicity_constant_vanishes_at_cancellation (hb ms ws aa : ℝ) (hhb : 0 < hb) (hms : 0 < ms) (hws : 0 < ws) (haa : 0 < aa) :
    (hb / (ms * ws)) ^ 2 * (15 * aa ^ 2 / (4 * ms * ws ^ 2) - 3 * (5 * aa ^ 2 / (2 * ms * ws ^ 2)) / 2) = 0 := by
  ring

/-- With the Taylor coefficients of the Morse potential, the factor that multiplies (hb/(ms·ws))² in the anharmonicity constant equals Ds·bs⁴. -/
theorem morse_anharmonicity_factor (Ds bs : ℝ) (hDs : 0 < Ds) (hbs : 0 < bs) :
    15 * (Ds * bs ^ 3) ^ 2 / (4 * 2 * Ds * bs ^ 2) - 3 / 2 * (7 * Ds * bs ^ 4 / 12) = Ds * bs ^ 4 := by
  field_simp
  ring

/-- With the Taylor coefficients of the Morse potential, the quartic and cubic terms whose difference enters the level-independent offset are equal. -/
theorem morse_offset_contributions_cancel (Ds bs : ℝ) (hDs : 0 < Ds) (hbs : 0 < bs) :
    3 / 8 * (7 * Ds * bs ^ 4 / 12) = 7 * (Ds * bs ^ 3) ^ 2 / (16 * 2 * Ds * bs ^ 2) := by
  field_simp
  ring

end LeadingAnharmonicShiftOfOscillatorLevels
